import Mathlib

/-!
# Phase error after a charge strike on a phase-locked-loop filter

A phase-locked loop has an oscillator of gain Kk (rad/(s·V)) and a series resistor–capacitor filter. At time tt = 0, with the loop locked, a strike deposits charge Qq on the capacitance Cc. Each reference period Ts, the pump delivers the charge −gs·Ts times the phase error. The natural angular frequency is w = √(Kk·gs/Cc), and As = Kk·Qq/(Cc·w) is a phase scale. Voltages are departures from lock.

In the averaged model, th is the oscillator's phase error, uu the capacitor voltage, −gs·th the pump current, and Rs = 2/(w·Cc) the resistance for critical damping.

In the packet model, each pump pulse is instantaneous, with charge qa. The phase error and capacitor voltage are tha and ua just before this packet, and thb1 and ub just before the next. The resistance is Rz = 2·zt/(w·Cc), with damping ratio zt.
-/

open Real

namespace PhaseErrorAfterAChargeStrike

/-- For tt > 0, the critically damped phase error (Kk·Qq/Cc)·tt·exp(−w·tt) has the time derivative As·w·(1 − w·tt)·exp(−w·tt). -/
theorem phase_error_slope (w tt Kk Qq Cc As : ℝ) (hw : 0 < w) (htt : 0 < tt) (hKk : 0 < Kk) (hQq : 0 < Qq)
    (hCc : 0 < Cc) (eAs : As = Kk * Qq / (Cc * w)) :
    deriv (fun tt ↦ Kk * Qq / Cc * tt * exp ((-w) * tt)) tt = As * w * (1 - w * tt) * exp ((-w) * tt) := by
  subst eAs
  have hder : HasDerivAt (fun tt ↦ Kk * Qq / Cc * tt * exp ((-w) * tt)) _ tt :=
    ((hasDerivAt_id' _).const_mul (Kk * Qq / Cc)).fun_mul ((hasDerivAt_id' _).const_mul (-w)).exp
  rw [hder.deriv]
  field_simp
  ring

/-- At critical damping and for tt > 0, the phase error th = (Kk·Qq/Cc)·tt·exp(−w·tt) and the capacitor voltage uu = (Qq/Cc)·(1 + w·tt)·exp(−w·tt) satisfy the averaged oscillator equation d(th)/d(tt) = Kk·(uu − Rs·gs·th). -/
theorem critically_damped_response_satisfies_oscillator_equation (w tt Kk Qq Cc Rs gs th uu : ℝ) (hw : 0 < w) (htt : 0 < tt) (hKk : 0 < Kk) (hQq : 0 < Qq)
    (hCc : 0 < Cc) (eRs : Rs = 2 / (w * Cc)) (egs : gs = w ^ 2 * Cc / Kk)
    (eth : th = Kk * Qq / Cc * tt * exp ((-w) * tt))
    (euu : uu = Qq / Cc * (1 + w * tt) * exp ((-w) * tt)) :
    deriv (fun tt ↦ Kk * Qq / Cc * tt * exp ((-w) * tt)) tt = Kk * (uu - Rs * gs * th) := by
  subst euu eth egs eRs
  have hder : HasDerivAt (fun tt ↦ Kk * Qq / Cc * tt * exp ((-w) * tt)) _ tt :=
    ((hasDerivAt_id' _).const_mul (Kk * Qq / Cc)).fun_mul ((hasDerivAt_id' _).const_mul (-w)).exp
  rw [hder.deriv]
  field_simp
  ring

/-- For tt > 0, Cc times the time derivative of the capacitor voltage (Qq/Cc)·(1 + w·tt)·exp(−w·tt) equals the averaged pump current −gs·th, where th = (Kk·Qq/Cc)·tt·exp(−w·tt). -/
theorem critically_damped_response_satisfies_capacitor_equation (w tt Kk Qq Cc gs th : ℝ) (hw : 0 < w) (htt : 0 < tt) (hKk : 0 < Kk) (hQq : 0 < Qq)
    (hCc : 0 < Cc) (egs : gs = w ^ 2 * Cc / Kk)
    (eth : th = Kk * Qq / Cc * tt * exp ((-w) * tt)) :
    Cc * deriv (fun tt ↦ Qq / Cc * (1 + w * tt) * exp ((-w) * tt)) tt = (-gs) * th := by
  subst eth egs
  have hder : HasDerivAt (fun tt ↦ Qq / Cc * (1 + w * tt) * exp ((-w) * tt)) _ tt :=
    ((((hasDerivAt_id' _).const_mul w).const_add 1).const_mul (Qq / Cc)).fun_mul ((hasDerivAt_id' _).const_mul (-w)).exp
  rw [hder.deriv]
  field_simp
  ring

/-- For positive tha and ua, a packet qa = −gs·Ts·tha that changes the capacitor voltage by qa/Cc lowers the phase this voltage adds per period from Kk·Ts·ua to Kk·Ts·ub = Kk·Ts·ua − (w·Ts)²·tha. -/
theorem packet_voltage_update_in_phase_units (w Kk Cc Ts tha ua gs qa ub : ℝ) (hw : 0 < w) (hKk : 0 < Kk) (hCc : 0 < Cc)
    (hTs : 0 < Ts) (htha : 0 < tha) (hua : 0 < ua) (egs : gs = w ^ 2 * Cc / Kk)
    (eqa : qa = (-gs) * Ts * tha) (eub : ub = ua + qa / Cc) :
    Kk * Ts * ub = Kk * Ts * ua - (w * Ts) ^ 2 * tha := by
  subst eub eqa egs
  field_simp
  ring

/-- For positive tha and ua, adding the resistor's phase step Kk·Rz·qa and the one-period drift Kk·Ts·ub to the error tha gives the next error thb1 = (1 − 2·zt·w·Ts)·tha + Kk·Ts·ub. -/
theorem packet_phase_update_in_terms_of_damping_ratio (w Kk Cc zt Ts tha ua Rz gs qa ub thb1 : ℝ) (hw : 0 < w) (hKk : 0 < Kk) (hCc : 0 < Cc)
    (hzt : 0 < zt) (hTs : 0 < Ts) (htha : 0 < tha) (hua : 0 < ua)
    (eRz : Rz = 2 * zt / (w * Cc)) (egs : gs = w ^ 2 * Cc / Kk) (eqa : qa = (-gs) * Ts * tha)
    (eub : ub = ua + qa / Cc) (ethb1 : thb1 = tha + Kk * Rz * qa + Kk * Ts * ub) :
    thb1 = (1 - 2 * zt * w * Ts) * tha + Kk * Ts * ub := by
  subst ethb1 eub eqa egs eRz
  field_simp
  ring

/-- At critical damping, the expression As·(2 − w·tt)·exp(−w·tt), which describes a strike on the oscillator's control node instead of the capacitor, has at tt = 0 the value Kk·Rs·Qq, the phase step from the charge passing through the resistor. -/
theorem control_node_strike_response_starts_at_resistor_phase_step (w Kk Qq Cc Rs : ℝ) (hw : 0 < w) (hKk : 0 < Kk) (hQq : 0 < Qq) (hCc : 0 < Cc)
    (eRs : Rs = 2 / (w * Cc)) :
    Kk * Qq / (Cc * w) * (2 - w * 0) * exp ((-w) * 0) = Kk * Rs * Qq := by
  subst eRs
  simp
  ring

end PhaseErrorAfterAChargeStrike
